import Mathlib

/-!
# Proton charge balance on a mixed silanol–amine surface

A model silicon carbonitride film in water carries silanol sites at density s and amine sites at density n. Silanols can lose a proton, amines can gain one, and nothing else carries charge. The sites act independently, and their charge is smeared evenly over the surface. With y the proton activity at the surface, the site constants are ka = y[SiO⁻]/[SiOH] and kn = y[NH₂]/[NH₃⁺]. The charged fractions are then ka/(ka + y) for silanols and y/(y + kn) for amines, so the net charge per area, in units of the elementary charge, is q(y) = n·y/(y + kn) − s·ka/(ka + y). In this model a neutral surface has zero potential relative to the bulk, so y equals the bulk activity 10^(−pH), and the point of zero charge is given by q(y) = 0. All five quantities s, n, ka, kn and y are positive.
-/

open Real

namespace ProtonChargeBalanceOnAMixed

/-- The derivative of the net charge q with respect to the proton activity y is n·kn/(y + kn)² + s·ka/(ka + y)². -/
theorem net_charge_derivative_wrt_proton_activity (s n ka kn y : ℝ) (hs : 0 < s) (hn : 0 < n) (hka : 0 < ka) (hkn : 0 < kn) (hy : 0 < y) :
    deriv (fun y ↦ n * y / (y + kn) - s * ka / (ka + y)) y = n * kn / (y + kn) ^ 2 + s * ka / (ka + y) ^ 2 := by
  have hder : HasDerivAt (fun y ↦ n * y / (y + kn) - s * ka / (ka + y)) _ y :=
    (((hasDerivAt_id' _).const_mul n).fun_div ((hasDerivAt_id' _).add_const kn) (by positivity)).fun_sub ((hasDerivAt_const _ (s * ka)).fun_div ((hasDerivAt_id' _).const_add ka) (by positivity))
  rw [hder.deriv]
  ring

/-- The density of protonated amines minus that of deprotonated silanols equals the quadratic n·y² + (n − s)·ka·y − s·ka·kn in the proton activity y, divided by (y + kn)(ka + y). -/
theorem net_charge_eq_quadratic_over_common_denominator (s n ka kn y : ℝ) (hs : 0 < s) (hn : 0 < n) (hka : 0 < ka) (hkn : 0 < kn) (hy : 0 < y) :
    n * y / (y + kn) - s * ka / (ka + y) = (n * y ^ 2 + (n - s) * ka * y - s * ka * kn) / ((y + kn) * (ka + y)) := by
  field_simp
  ring

end ProtonChargeBalanceOnAMixed
